import Mathlib

/-!
# Statistical weights and equilibrium constants of dissolved HF

Water exchanges HF with a gas and contains HF, H⁺, F⁻ and HF₂⁻ as independent solutes. C is the standard concentration, and lam = exp(μ/RT), where μ is the chemical potential of HF in the gas. The standard chemical potentials divided by RT are gp for H⁺, gn for undissociated HF, gf for F⁻ and gb for HF₂⁻. All these quantities are taken as positive.

The statistical weights, per Avogadro constant times liquid volume, are C·exp(−gp) for H⁺, C·lam·exp(−gn) for HF, C·lam·exp(−gf) for F⁻ and C·lam²·exp(−gb) for HF₂⁻. The acid constant of HF is Kₐ = C·exp(−(gp + gf − gn)). The constant of HF + F⁻ ⇌ HF₂⁻ is K₂ = exp(−(gb − gn − gf))/C.
-/

open Real

namespace StatisticalWeightsAndEquilibriumConstantsOf

/-- The product of the statistical weights of H⁺ and F⁻ equals the acid constant Kₐ times the weight of undissociated HF. -/
theorem proton_mul_fluoride_weight_eq_acid_constant_mul_hf_weight (C lam gp gn gf : ℝ) (hC : 0 < C) (hlam : 0 < lam) (hgp : 0 < gp) (hgn : 0 < gn)
    (hgf : 0 < gf) :
    C * exp (-gp) * C * lam * exp (-gf) = C * exp (-(gp + gf - gn)) * C * lam * exp (-gn) := by
  simp only [Real.exp_add, Real.exp_sub, Real.exp_neg]
  field_simp

/-- The product of the statistical weights of H⁺ and HF₂⁻ equals K₂·Kₐ times the square of the weight of undissociated HF. -/
theorem proton_mul_bifluoride_weight_eq_constants_mul_hf_weight_sq (C lam gp gn gf gb : ℝ) (hC : 0 < C) (hlam : 0 < lam) (hgp : 0 < gp) (hgn : 0 < gn)
    (hgf : 0 < gf) (hgb : 0 < gb) :
    C * exp (-gp) * C * lam ^ 2 * exp (-gb) = exp (-(gb - gn - gf)) / C * C * exp (-(gp + gf - gn)) * (C * lam * exp (-gn)) ^ 2 := by
  simp only [Real.exp_add, Real.exp_sub, Real.exp_neg]
  field_simp

end StatisticalWeightsAndEquilibriumConstantsOf
